import Mathlib

/-!
# Mean silver thickness at which spherical caps on a square lattice touch

Silver islands on a flat substrate are modelled as equal spherical caps centred on a square lattice of spacing L > 0, with all the silver held in the caps. The contact angle q, in radians, is measured through the silver; q = π/2 gives hemispheres. The mean thickness is the silver volume divided by the whole substrate area, L² per cap.

A cap cut from a sphere of radius R has volume πR³(2 − 3 cos q + cos³ q)/3 and base radius R sin q. Neighbouring bases touch when 2R sin q = L, at the mean thickness

h(q) = πL(2 − 3 cos q + cos³ q)/(24 sin³ q).

For 0 < q ≤ π/2 this is the first contact between caps. The theorems take this formula as given and evaluate it and its derivative with respect to q at π/2.
-/

open Real

namespace MeanSilverThicknessAtWhichSpherical

/-- For hemispheres (q = π/2), the formula for the mean thickness at which neighbouring bases touch gives πL/12. -/
theorem contact_thickness_of_hemispheres (L : ℝ) (hL : 0 < L) (hne : 24 * (sin (π / 2)) ^ 3 ≠ 0) :
    π * L * (2 - 3 * cos (π / 2) + (cos (π / 2)) ^ 3) / (24 * (sin (π / 2)) ^ 3) = π * L / 12 := by
  simp
  ring

/-- At fixed lattice spacing L, the mean thickness at which neighbouring bases touch has derivative πL/8 per radian with respect to the contact angle q at q = π/2. -/
theorem slope_of_base_contact_thickness_at_right_angle (L : ℝ) (hL : 0 < L) (hne : 24 * (sin (π / 2)) ^ 3 ≠ 0) :
    deriv (fun q ↦ π * L * (2 - 3 * cos q + (cos q) ^ 3) / (24 * (sin q) ^ 3)) (π / 2) = π * L / 8 := by
  have hder : HasDerivAt (fun q ↦ π * L * (2 - 3 * cos q + (cos q) ^ 3) / (24 * (sin q) ^ 3)) _ (π / 2) :=
    (((((hasDerivAt_id' _).cos.const_mul 3).const_sub 2).fun_add ((hasDerivAt_id' _).cos.fun_pow 3)).const_mul (π * L)).fun_div (((hasDerivAt_id' _).sin.fun_pow 3).const_mul 24) (by positivity)
  rw [hder.deriv]
  simp
  ring

end MeanSilverThicknessAtWhichSpherical
